import Mathlib

/-!
# Fast neutrals above an energy threshold from charge exchange in a uniform-field sheath

Ions of charge e start from rest and cross a uniform-field sheath of thickness L and voltage V in a stationary process gas. They collide only by symmetric charge exchange, with energy-independent mean free path λ. Each collision leaves an ion at rest and a fast neutral that reaches the wafer without further collisions.

In the theorems, a = L/λ is the collision number, u = E/T is the neutral energy E in units of T = eV/a, and z = E_c/(eV) is a threshold energy E_c divided by eV. The model's results are taken as given: per incident ion, the spectrum is (1+a−u)·exp(−u) neutrals per unit u for 0<u<a, and M = a(1−z)·exp(−az) neutrals exceed the threshold for z<1. At fixed E_c, z is proportional to 1/V. At fixed field and λ, both a and V are proportional to L.
-/

open Real

namespace FastNeutralsAboveAnEnergyThreshold

/-- For positive a and u, the derivative of (u − a)·exp(−u) with respect to u is (1 + a − u)·exp(−u), the expression for the neutral spectrum per unit u. -/
theorem neutral_spectrum_antiderivative (a u : ℝ) (ha : 0 < a) (hu : 0 < u) :
    deriv (fun u ↦ (u - a) * exp (-u)) u = (1 + a - u) * exp (-u) := by
  have hder : HasDerivAt (fun u ↦ (u - a) * exp (-u)) _ u :=
    ((hasDerivAt_id' _).sub_const a).fun_mul (hasDerivAt_id' _).fun_neg.exp
  rw [hder.deriv]
  ring

/-- For positive a and z with M ≠ 0, the logarithmic slope of M = a(1 − z)·exp(−az) with respect to the collision number at fixed z is (a/M)·∂M/∂a = 1 − az. -/
theorem count_above_threshold_log_slope_in_collision_number (a z : ℝ) (ha : 0 < a) (hz : 0 < z) (hne : a * (1 - z) * exp ((-a) * z) ≠ 0) :
    a * deriv (fun a ↦ a * (1 - z) * exp ((-a) * z)) a / (a * (1 - z) * exp ((-a) * z)) = 1 - a * z := by
  have hder : HasDerivAt (fun a ↦ a * (1 - z) * exp ((-a) * z)) _ a :=
    ((hasDerivAt_id' _).mul_const (1 - z)).fun_mul ((hasDerivAt_id' _).fun_neg.mul_const z).exp
  rw [hder.deriv]
  grind

/-- For positive a and z with z ≠ 1 and M ≠ 0, the quantity (−z/M)·∂M/∂z equals az + z/(1 − z). This is the logarithmic slope of M with respect to voltage at fixed collision number and threshold energy. -/
theorem count_above_threshold_log_slope_in_voltage (a z : ℝ) (ha : 0 < a) (hz : 0 < z) (hne : a * (1 - z) * exp ((-a) * z) ≠ 0)
    (hne1 : 1 - z ≠ 0) :
    (-z) * deriv (fun z ↦ a * (1 - z) * exp ((-a) * z)) z / (a * (1 - z) * exp ((-a) * z)) = a * z + z / (1 - z) := by
  have hder : HasDerivAt (fun z ↦ a * (1 - z) * exp ((-a) * z)) _ z :=
    (((hasDerivAt_id' _).const_sub 1).const_mul a).fun_mul ((hasDerivAt_id' _).const_mul (-a)).exp
  rw [hder.deriv]
  field_simp
  ring

/-- For positive a and z with z ≠ 1, the collision-number slope 1 − az and the voltage slope az + z/(1 − z) add up to 1/(1 − z). -/
theorem sum_of_collision_number_and_voltage_log_slopes (a z : ℝ) (ha : 0 < a) (hz : 0 < z) (hne : 1 - z ≠ 0) :
    1 - a * z + (a * z + z / (1 - z)) = 1 / (1 - z) := by
  field_simp
  ring

end FastNeutralsAboveAnEnergyThreshold
